import Mathlib

/-!
# Reaction order in water for HF vapour etching of oxide on a single BET site

Hydroxylated oxide is etched by HF vapour at fixed temperature and HF pressure. Adsorbed water is in equilibrium with ideal vapour at relative pressure x = p/p_sat, 0 < x < 1. A site carries a stack of molecules: the bare site has weight 1, the first molecule contributes a factor cx (c > 1), each further one a factor x. Its grand partition function Z factorises into a two-state mode (weights 1 and (c − 1)x) with mean occupation f and an unbounded mode (weights 1, x, x², …) with mean occupation b. Applying x·d/dx to a mean occupation gives its variance. The etch rate is assumed proportional to th, the mean number of molecules per site, so the apparent order in water is n = d ln(th)/d ln x. Further, s = √(c − 1), and for c > 2, xstar is the relative pressure of minimum order.
-/

open Real

namespace ReactionOrderInWaterForHf

/-- The site's partition function with its geometric series summed, 1 + cx/(1 − x), equals the factorised form Z = (1 + (c − 1)x)/(1 − x). -/
theorem partition_function_factorises (x c Z : ℝ) (hx : 0 < x) (hc : 0 < c) (hne : 1 - x ≠ 0)
    (eZ : Z = (1 + (c - 1) * x) / (1 - x)) :
    1 + c * x / (1 - x) = Z := by
  subst eZ
  field_simp
  ring

/-- Applying x·d/dx to the logarithm of the two-state factor 1 + (c − 1)x gives the occupation f = (c − 1)x/(1 + (c − 1)x). -/
theorem two_state_occupation_from_log_derivative (x c f : ℝ) (hx : 0 < x) (hc : 0 < c) (hne : 1 + (c - 1) * x ≠ 0)
    (ef : f = (c - 1) * x / (1 + (c - 1) * x)) :
    x * deriv (fun x ↦ log (1 + (c - 1) * x)) x = f := by
  subst ef
  have hder : HasDerivAt (fun x ↦ log (1 + (c - 1) * x)) _ x :=
    (((hasDerivAt_id' _).const_mul (c - 1)).const_add 1).log hne
  rw [hder.deriv]
  ring

/-- Applying x·d/dx to the logarithm of the unbounded mode's factor 1/(1 − x) gives the occupation b = x/(1 − x). -/
theorem unbounded_occupation_from_log_derivative (x b : ℝ) (hx : 0 < x) (hne : 1 - x ≠ 0) (eb : b = x / (1 - x)) :
    x * deriv (fun x ↦ log (1 / (1 - x))) x = b := by
  subst eb
  have hder : HasDerivAt (fun x ↦ log (1 / (1 - x))) _ x :=
    ((hasDerivAt_const _ 1).fun_div ((hasDerivAt_id' _).const_sub 1) hne).log (by positivity)
  rw [hder.deriv]
  field_simp
  ring

/-- The variance of the two-state mode, taken as x·df/dx, equals f(1 − f). -/
theorem two_state_mode_variance (x c f : ℝ) (hx : 0 < x) (hc : 0 < c) (hne : 1 + (c - 1) * x ≠ 0)
    (ef : f = (c - 1) * x / (1 + (c - 1) * x)) :
    x * deriv (fun x ↦ (c - 1) * x / (1 + (c - 1) * x)) x = f * (1 - f) := by
  subst ef
  have hder : HasDerivAt (fun x ↦ (c - 1) * x / (1 + (c - 1) * x)) _ x :=
    ((hasDerivAt_id' _).const_mul (c - 1)).fun_div (((hasDerivAt_id' _).const_mul (c - 1)).const_add 1) hne
  rw [hder.deriv]
  grind

/-- The variance of the unbounded mode, taken as x·db/dx, equals b(1 + b). -/
theorem unbounded_mode_variance (x b : ℝ) (hx : 0 < x) (hne : 1 - x ≠ 0) (eb : b = x / (1 - x)) :
    x * deriv (fun x ↦ x / (1 - x)) x = b * (1 + b) := by
  subst eb
  have hder : HasDerivAt (fun x ↦ x / (1 - x)) _ x :=
    (hasDerivAt_id' _).fun_div ((hasDerivAt_id' _).const_sub 1) hne
  rw [hder.deriv]
  field_simp
  ring

/-- The two mean occupations f and b add up to the BET isotherm th = cx/((1 − x)(1 + (c − 1)x)). -/
theorem occupations_sum_to_bet_isotherm (x c b f th : ℝ) (hx : 0 < x) (hc : 0 < c) (hne : 1 - x ≠ 0) (hne1 : 1 + (c - 1) * x ≠ 0)
    (hne2 : (1 - x) * (1 + (c - 1) * x) ≠ 0) (eb : b = x / (1 - x))
    (ef : f = (c - 1) * x / (1 + (c - 1) * x))
    (eth : th = c * x / ((1 - x) * (1 + (c - 1) * x))) :
    f + b = th := by
  subst eth ef eb
  field_simp
  ring

/-- The sum of the two variances, f(1 − f) + b(1 + b), equals the uptake f + b times b + 1 − f. -/
theorem variance_sum_factorises (x c b f : ℝ) (hx : 0 < x) (hc : 0 < c) (hne : 1 - x ≠ 0) (hne1 : 1 + (c - 1) * x ≠ 0)
    (eb : b = x / (1 - x)) (ef : f = (c - 1) * x / (1 + (c - 1) * x)) :
    f * (1 - f) + b * (1 + b) = (f + b) * (b + 1 - f) := by
  subst ef eb
  ring

/-- The occupation b of the unbounded mode plus the vacancy 1 − f of the two-state mode equals the order n = x/(1 − x) + 1/(1 + (c − 1)x). -/
theorem order_eq_occupation_plus_vacancy (x c b f n : ℝ) (hx : 0 < x) (hc : 0 < c) (hne : 1 - x ≠ 0) (hne1 : 1 + (c - 1) * x ≠ 0)
    (eb : b = x / (1 - x)) (ef : f = (c - 1) * x / (1 + (c - 1) * x))
    (en : n = x / (1 - x) + 1 / (1 + (c - 1) * x)) :
    b + 1 - f = n := by
  subst en ef eb
  grind

/-- For the order n = x/(1 − x) + 1/(1 + (c − 1)x), x·dn/dx equals the variance b(1 + b) of the unbounded mode minus the variance f(1 − f) of the two-state mode. -/
theorem order_log_slope_eq_variance_difference (x c b f : ℝ) (hx : 0 < x) (hc : 0 < c) (hne : 1 - x ≠ 0) (hne1 : 1 + (c - 1) * x ≠ 0)
    (eb : b = x / (1 - x)) (ef : f = (c - 1) * x / (1 + (c - 1) * x)) :
    x * deriv (fun x ↦ x / (1 - x) + 1 / (1 + (c - 1) * x)) x = b * (1 + b) - f * (1 - f) := by
  subst ef eb
  have hder : HasDerivAt (fun x ↦ x / (1 - x) + 1 / (1 + (c - 1) * x)) _ x :=
    ((hasDerivAt_id' _).fun_div ((hasDerivAt_id' _).const_sub 1) hne).fun_add ((hasDerivAt_const _ 1).fun_div (((hasDerivAt_id' _).const_mul (c - 1)).const_add 1) hne1)
  rw [hder.deriv]
  grind

/-- The derivative of the order with respect to the relative pressure x is 1/(1 − x)² − (c − 1)/(1 + (c − 1)x)². -/
theorem order_derivative_in_pressure (x c : ℝ) (hx : 0 < x) (hc : 0 < c) (hne : 1 - x ≠ 0) (hne1 : 1 + (c - 1) * x ≠ 0)
    (hne2 : (1 - x) ^ 2 ≠ 0) (hne3 : (1 + (c - 1) * x) ^ 2 ≠ 0) :
    deriv (fun x ↦ x / (1 - x) + 1 / (1 + (c - 1) * x)) x = 1 / (1 - x) ^ 2 - (c - 1) / (1 + (c - 1) * x) ^ 2 := by
  have hder : HasDerivAt (fun x ↦ x / (1 - x) + 1 / (1 + (c - 1) * x)) _ x :=
    ((hasDerivAt_id' _).fun_div ((hasDerivAt_id' _).const_sub 1) hne).fun_add ((hasDerivAt_const _ 1).fun_div (((hasDerivAt_id' _).const_mul (c - 1)).const_add 1) hne1)
  rw [hder.deriv]
  ring

/-- The relative pressure xstar = (s − 1)/(s(s + 1)) satisfies 1 + s²·xstar = s(1 − xstar), the condition for the two modes to have equal variances. -/
theorem xstar_satisfies_equal_variance_condition (s xstar : ℝ) (hs : 0 < s) (exstar : xstar = (s - 1) / (s * (s + 1))) :
    1 + s ^ 2 * xstar = s * (1 - xstar) := by
  subst exstar
  field_simp
  ring

/-- At x = (c − 2)/(2(c − 1)), the order x/(1 − x) + 1/(1 + (c − 1)x) equals 1. -/
theorem order_eq_one_at_crossover_pressure (c : ℝ) (hc : 0 < c) (hne : 1 - (c - 2) / (2 * (c - 1)) ≠ 0) (hne1 : 2 * (c - 1) ≠ 0)
    (hne2 : 1 + (c - 1) * ((c - 2) / (2 * (c - 1))) ≠ 0) :
    (c - 2) / (2 * (c - 1)) / (1 - (c - 2) / (2 * (c - 1))) + 1 / (1 + (c - 1) * ((c - 2) / (2 * (c - 1)))) = 1 := by
  grind

end ReactionOrderInWaterForHf
